import Mathlib

/-!
# Resonance line shape of a dc-biased magnetic tunnel junction

A current-biased magnetic tunnel junction is driven at ferromagnetic resonance. Its free layer is magnetised along an in-plane field H, perpendicular to the in-plane reference magnetisation. With f the in-plane angle from the field, the resistance is R = R₀/(1 + P sin f), where P is the relative conductance amplitude. With B = μ₀H, M = μ₀Meff (Meff the effective magnetisation) and gyromagnetic ratio γ, the squared angular resonance frequency is γ²B(B + M).

The rectified voltage has antisymmetric and symmetric amplitudes A and S. The usual value of |A/S| is r = |β|√(1 + M/B), with β the ratio of out-of-plane to in-plane torque. Including the dc current gives, at leading order, |A/S| = r(1 + ec)/|1 − ec·r²|, taken here as given; ec is the bias-induced damping divided by the intrinsic damping. Reversing the bias negates ec and leaves r unchanged.
-/

open Real

namespace ResonanceLineShapeOfADc

/-- The derivative of the normalised resistance R/R₀ = 1/(1 + P sin f) with respect to the in-plane angle f is −P at f = 0. -/
theorem normalised_resistance_slope_at_zero_angle (P : ℝ) (hP : 0 < P) (hne : 1 + P * sin 0 ≠ 0) :
    deriv (fun f ↦ 1 / (1 + P * sin f)) 0 = -P := by
  have hder : HasDerivAt (fun f ↦ 1 / (1 + P * sin f)) _ 0 :=
    (hasDerivAt_const _ 1).fun_div (((hasDerivAt_id' _).sin.const_mul P).const_add 1) (by positivity)
  rw [hder.deriv]
  norm_num

/-- The derivative of B(B + M), the squared angular resonance frequency divided by γ², with respect to the field B is 2B + M. -/
theorem field_derivative_of_squared_resonance_frequency (B M : ℝ) (hB : 0 < B) (hM : 0 < M) :
    deriv (fun B ↦ B * (B + M)) B = 2 * B + M := by
  have hder : HasDerivAt (fun B ↦ B * (B + M)) _ B :=
    (hasDerivAt_id' _).fun_mul ((hasDerivAt_id' _).add_const M)
  rw [hder.deriv]
  ring

/-- The amplitude-ratio expressions for the two bias polarities, r(1 + ec)/(1 − ec·r²) and r(1 − ec)/(1 + ec·r²), taken without absolute values, have the mean r(1 + ec²r²)/(1 − ec²r⁴). This holds for positive r and ec and nonzero denominators. -/
theorem amplitude_ratio_averaged_over_bias_polarities (r ec : ℝ) (hr : 0 < r) (hec : 0 < ec) (hne : 1 - ec * r ^ 2 ≠ 0)
    (hne1 : 1 - ec ^ 2 * r ^ 4 ≠ 0) :
    (r * (1 + ec) / (1 - ec * r ^ 2) + r * (1 - ec) / (1 + ec * r ^ 2)) / 2 = r * (1 + ec ^ 2 * r ^ 2) / (1 - ec ^ 2 * r ^ 4) := by
  grind

end ResonanceLineShapeOfADc
